import Mathlib

/-!
# Growth of a C54 cylinder through a C49 TiSi₂ film

A C49 TiSi₂ film of uniform thickness th lies on silicon under a process gas. Inside one C49 grain, an upright C54 cylinder of radius r and the same composition spans the film. Temperature and pressure are fixed, both phases have equal density, the top and bottom interfaces are flat, and elastic energy is neglected.

The free energies per volume are fp for C49 and fn for C54, and gv = fp − fn. The energies per area are s for the C54/C49 side wall (independent of r), a1 for C54/gas, a2 for C54/Si, b1 for C49/gas and b2 for C49/Si. The change in top-plus-bottom energy per area is d = a1 + a2 − b1 − b2, taken as positive wherever d appears. The net free energy gain per film area, without the side wall, is u = th·gv − d.
-/

open Real

namespace GrowthOfACCylinderThrough

/-- The free energy of the C54 cylinder with its top, bottom and side wall, minus that of the C49 it replaces with its top and bottom, equals −πr²(th(fp − fn) − (a1 + a2 − b1 − b2)) + 2πr·th·s. -/
theorem cylinder_free_energy_final_minus_initial (r th s a1 a2 b1 b2 fp fn : ℝ) (hr : 0 < r) (hth : 0 < th) (hs : 0 < s) (ha1 : 0 < a1)
    (ha2 : 0 < a2) (hb1 : 0 < b1) (hb2 : 0 < b2) (hfp : 0 < fp) (hfn : 0 < fn) :
    π * r ^ 2 * (a1 + a2) + 2 * π * r * th * s + π * r ^ 2 * th * fn - (π * r ^ 2 * (b1 + b2) + π * r ^ 2 * th * fp) = (-π) * r ^ 2 * (th * (fp - fn) - (a1 + a2 - b1 - b2)) + 2 * π * r * th * s := by
  ring

/-- The derivative of the cylinder's free energy change with respect to its radius r is 2π·th·s − 2πr(th·gv − d). -/
theorem deriv_free_energy_change_wrt_radius (r th gv s d : ℝ) (hr : 0 < r) (hth : 0 < th) (hgv : 0 < gv) (hs : 0 < s) (hd : 0 < d) :
    deriv (fun r ↦ (-π) * r ^ 2 * (th * gv - d) + 2 * π * r * th * s) r = 2 * π * th * s - 2 * π * r * (th * gv - d) := by
  have hder : HasDerivAt (fun r ↦ (-π) * r ^ 2 * (th * gv - d) + 2 * π * r * th * s) _ r :=
    ((((hasDerivAt_id' _).fun_pow 2).const_mul (-π)).mul_const (th * gv - d)).fun_add ((((hasDerivAt_id' _).const_mul (2 * π)).mul_const th).mul_const s)
  rw [hder.deriv]
  ring

/-- If th·gv ≠ d, the free energy change at the radius th·s/(th·gv − d) equals π·th²·s²/(th·gv − d). -/
theorem free_energy_change_at_critical_radius (th gv s d : ℝ) (hth : 0 < th) (hgv : 0 < gv) (hs : 0 < s) (hd : 0 < d)
    (hne : th * gv - d ≠ 0) :
    (-π) * (th * s / (th * gv - d)) ^ 2 * (th * gv - d) + 2 * π * (th * s / (th * gv - d)) * th * s = π * th ^ 2 * s ^ 2 / (th * gv - d) := by
  field_simp
  ring

/-- For positive u, the factor (u + d)²/u, which carries the thickness dependence of the barrier, equals 4d + (u − d)²/u. -/
theorem barrier_thickness_factor_eq_constant_add_square (d u : ℝ) (hd : 0 < d) (hu : 0 < u) :
    (u + d) ^ 2 / u = 4 * d + (u - d) ^ 2 / u := by
  field_simp
  ring

/-- The derivative of the barrier π·th²·s²/(th·gv − d) with respect to the film thickness th is zero at th = 2d/gv. -/
theorem deriv_barrier_wrt_thickness_eq_zero (gv s d : ℝ) (hgv : 0 < gv) (hs : 0 < s) (hd : 0 < d) (hne : 2 * d / gv * gv - d ≠ 0) :
    deriv (fun th ↦ π * th ^ 2 * s ^ 2 / (th * gv - d)) (2 * d / gv) = 0 := by
  have hder : HasDerivAt (fun th ↦ π * th ^ 2 * s ^ 2 / (th * gv - d)) _ (2 * d / gv) :=
    ((((hasDerivAt_id' _).fun_pow 2).const_mul π).mul_const (s ^ 2)).fun_div (((hasDerivAt_id' _).mul_const gv).sub_const d) (by positivity)
  rw [hder.deriv]
  grind

/-- At the film thickness 2d/gv, the barrier π·th²·s²/(th·gv − d) equals 4πd·s²/gv². -/
theorem barrier_at_stationary_thickness (gv s d : ℝ) (hgv : 0 < gv) (hs : 0 < s) (hd : 0 < d) (hne : 2 * d / gv * gv - d ≠ 0) :
    π * (2 * d / gv) ^ 2 * s ^ 2 / (2 * d / gv * gv - d) = 4 * π * d * s ^ 2 / gv ^ 2 := by
  field_simp
  ring

end GrowthOfACCylinderThrough
